import Mathlib

/-!
# Hard spheres with a weak long-ranged attraction: identities for the augmented van der Waals equation

Hard spheres of diameter dd, number density rho and temperature TT attract through a weak tail w of range ll, with aa = −½∫w d³r. Boltzmann's constant is kk, the covolume is bb = 2π·dd³/3, and eta or etar is the packing fraction π·dd³·rho/6. Zhs and Zr denote the hard-sphere compressibility factor, assumed to have the Carnahan–Starling form. The homogeneous fluid's pressure pa = rho·kk·TT·Zr − aa·rho² and energy per molecule 3·kk·TT/2 − aa·rho, both for infinite range, are taken as given. At coexistence, rl and rv are the liquid and vapour densities and rho is the mean density. x is the pair distance divided by ll.

A two-configuration model illustrates switching on an interaction: its energies are lam·W1 and lam·W2, with coupling lam. Qtwo is its partition function at inverse thermal energy bt, and Wmean the Boltzmann average of W1 and W2.
-/

open Real

namespace HardSpheresWithAWeakLong

/-- The covolume times the number density equals four times the packing fraction. -/
theorem covolume_times_density_eq_four_packing_fraction (dd rho bb etar : ℝ) (hdd : 0 < dd) (hrho : 0 < rho) (ebb : bb = 2 * π * dd ^ 3 / 3)
    (eetar : etar = π * dd ^ 3 * rho / 6) :
    bb * rho = 4 * etar := by
  subst eetar ebb
  ring

/-- For two configurations with positive W1 and W2, the derivative of the free energy −ln(Qtwo)/bt with respect to the coupling lam, at positive lam, equals the Boltzmann average Wmean. -/
theorem two_configuration_free_energy_coupling_derivative_eq_mean_energy (lam W1 W2 bt Qtwo Wmean : ℝ) (hlam : 0 < lam) (hW1 : 0 < W1) (hW2 : 0 < W2)
    (hbt : 0 < bt) (eQtwo : Qtwo = exp ((-bt) * lam * W1) + exp ((-bt) * lam * W2))
    (eWmean : Wmean = (W1 * exp ((-bt) * lam * W1) + W2 * exp ((-bt) * lam * W2)) / Qtwo) :
    deriv (fun lam ↦ (-log (exp ((-bt) * lam * W1) + exp ((-bt) * lam * W2))) / bt) lam = Wmean := by
  subst eWmean eQtwo
  have hder : HasDerivAt (fun lam ↦ (-log (exp ((-bt) * lam * W1) + exp ((-bt) * lam * W2))) / bt) _ lam :=
    (((((hasDerivAt_id' _).const_mul (-bt)).mul_const W1).exp.fun_add (((hasDerivAt_id' _).const_mul (-bt)).mul_const W2).exp).log (by positivity)).fun_neg.div_const bt
  rw [hder.deriv]
  field_simp
  ring

/-- The Carnahan–Starling compressibility factor minus its ideal-gas value 1 equals (4·eta − 2·eta²)/(1 − eta)³. -/
theorem carnahan_starling_excess_compressibility_factor (eta Zhs : ℝ) (heta : 0 < eta) (hne : (1 - eta) ^ 3 ≠ 0)
    (eZhs : Zhs = (1 + eta + eta ^ 2 - eta ^ 3) / (1 - eta) ^ 3) :
    Zhs - 1 = (4 * eta - 2 * eta ^ 2) / (1 - eta) ^ 3 := by
  subst eZhs
  grind

/-- With the contact value g = (1 − eta/2)/(1 − eta)³ of the pair distribution function, the hard-sphere virial expression 1 + 4·eta·g equals the Carnahan–Starling compressibility factor. -/
theorem contact_value_gives_carnahan_starling (eta Zhs : ℝ) (heta : 0 < eta) (hne : (1 - eta) ^ 3 ≠ 0)
    (eZhs : Zhs = (1 + eta + eta ^ 2 - eta ^ 3) / (1 - eta) ^ 3) :
    1 + 4 * eta * (1 - eta / 2) / (1 - eta) ^ 3 = Zhs := by
  subst eZhs
  grind

/-- With u the energy per molecule, the expression (∂u/∂rho − pa/rho²)/TT, which the Gibbs relation gives for the density derivative of the entropy per molecule at fixed temperature, equals −kk·Zr/rho. The attraction constant aa cancels. -/
theorem attraction_cancels_in_entropy_density_derivative (aa dd rho TT kk etar Zr pa : ℝ) (haa : 0 < aa) (hdd : 0 < dd) (hrho : 0 < rho)
    (hTT : 0 < TT) (hkk : 0 < kk) (hne : (1 - etar) ^ 3 ≠ 0)
    (eetar : etar = π * dd ^ 3 * rho / 6)
    (eZr : Zr = (1 + etar + etar ^ 2 - etar ^ 3) / (1 - etar) ^ 3)
    (epa : pa = rho * kk * TT * Zr - aa * rho ^ 2) :
    (deriv (fun rho ↦ 3 * kk * TT / 2 - aa * rho) rho - pa / rho ^ 2) / TT = (-kk) * Zr / rho := by
  subst epa eZr eetar
  have hder : HasDerivAt (fun rho ↦ 3 * kk * TT / 2 - aa * rho) _ rho :=
    ((hasDerivAt_id' _).const_mul aa).const_sub (3 * kk * TT / 2)
  rw [hder.deriv]
  field_simp
  ring

/-- The reduced pressure pa·bb²/aa equals 4·θ·etar·Zr − 16·etar², where θ = bb·kk·TT/aa is the reduced temperature. -/
theorem equation_of_state_in_reduced_variables (aa dd rho TT kk etar Zr bb pa : ℝ) (haa : 0 < aa) (hdd : 0 < dd) (hrho : 0 < rho)
    (hTT : 0 < TT) (hkk : 0 < kk) (hne : (1 - etar) ^ 3 ≠ 0)
    (eetar : etar = π * dd ^ 3 * rho / 6)
    (eZr : Zr = (1 + etar + etar ^ 2 - etar ^ 3) / (1 - etar) ^ 3)
    (ebb : bb = 2 * π * dd ^ 3 / 3) (epa : pa = rho * kk * TT * Zr - aa * rho ^ 2) :
    pa * bb ^ 2 / aa = 4 * (bb * kk * TT / aa) * etar * Zr - 16 * etar ^ 2 := by
  subst epa ebb eZr eetar
  field_simp
  ring

/-- Weighting the energy densities −aa·rl² and −aa·rv² of liquid and vapour by their lever-rule volume fractions and dividing by rho gives the configurational energy per molecule −aa·rho − aa·(rl − rho)·(rho − rv)/rho. -/
theorem two_phase_configurational_energy (aa rho rl rv : ℝ) (haa : 0 < aa) (hrho : 0 < rho) (hrl : 0 < rl) (hrv : 0 < rv)
    (hne : rl - rv ≠ 0) :
    (-aa) * ((rho - rv) / (rl - rv) * rl ^ 2 + (rl - rho) / (rl - rv) * rv ^ 2) / rho = (-aa) * rho - aa * (rl - rho) * (rho - rv) / rho := by
  field_simp
  ring

/-- For the exponential tail w(r) = −(2·aa/ll³)·exp(−r/ll)/(8π), the Boltzmann exponent −w/(kk·TT) at r = x·ll equals exp(−x)/(6·θ·(ll/dd)³), where θ = bb·kk·TT/aa is the reduced temperature. -/
theorem exponential_tail_boltzmann_exponent_in_reduced_variables (x ll aa dd TT kk bb : ℝ) (hx : 0 < x) (hll : 0 < ll) (haa : 0 < aa) (hdd : 0 < dd)
    (hTT : 0 < TT) (hkk : 0 < kk) (ebb : bb = 2 * π * dd ^ 3 / 3) :
    (-((-2) * aa / ll ^ 3 * exp ((-(x * ll)) / ll) / (8 * π))) / (kk * TT) = exp (-x) / (6 * (bb * kk * TT / aa) * (ll / dd) ^ 3) := by
  subst ebb
  field_simp
  ring

end HardSpheresWithAWeakLong
